import Mathlib

/-!
# Electrostatic and Casimir energy of a spring-mounted plate

A rigid plate of area A on a linear spring of constant k faces a parallel fixed electrode across a vacuum gap d. Both are ideal metals at zero temperature, the electric field between them is uniform, and a source holds the potential difference V. The gap is g when the spring is relaxed, and s = d/g is the scaled gap. The vacuum permittivity is ee. The attractive Casimir force is Cc/d⁴, with Cc = π²ħcA/240. Udim is the total energy of spring, electric field, voltage source and Casimir interaction, up to a constant. The scaled squared voltage is w = ee·A·V²/(2kg³), and the Casimir parameter is κ = Cc/(kg⁵). Equilibrium requires w = s²(1 − s) − κ/s².
-/

open Real

namespace ElectrostaticAndCasimirEnergyOfA

/-- At fixed voltage, the energy of field and source, −ee·A·V²/(2d), has the derivative ee·A·V²/(2d²) with respect to the gap d. -/
theorem deriv_electrostatic_energy_at_fixed_voltage (A V ee d : ℝ) (hA : 0 < A) (hV : 0 < V) (hee : 0 < ee) (hd : 0 < d) :
    deriv (fun d ↦ (-ee) * A * V ^ 2 / (2 * d)) d = ee * A * V ^ 2 / (2 * d ^ 2) := by
  have hder : HasDerivAt (fun d ↦ (-ee) * A * V ^ 2 / (2 * d)) _ d :=
    (hasDerivAt_const _ ((-ee) * A * V ^ 2)).fun_div ((hasDerivAt_id' _).const_mul 2) (by positivity)
  rw [hder.deriv]
  ring

/-- The derivative of the Casimir energy −Cc/(3d³) with respect to the gap d is Cc/d⁴, the magnitude of the attractive Casimir force. -/
theorem deriv_casimir_energy_eq_casimir_force (Cc d : ℝ) (hCc : 0 < Cc) (hd : 0 < d) :
    deriv (fun d ↦ (-Cc) / (3 * d ^ 3)) d = Cc / d ^ 4 := by
  have hder : HasDerivAt (fun d ↦ (-Cc) / (3 * d ^ 3)) _ d :=
    (hasDerivAt_const _ (-Cc)).fun_div (((hasDerivAt_id' _).fun_pow 3).const_mul 3) (by positivity)
  rw [hder.deriv]
  field_simp
  ring

/-- Divided by kg², the total energy at the gap gs becomes (1 − s)²/2 − w/s − κ/(3s³), with w and κ written out in the plate's parameters. -/
theorem total_energy_in_scaled_form (s k g A V Cc ee Udim : ℝ) (hs : 0 < s) (hk : 0 < k) (hg : 0 < g) (hA : 0 < A)
    (hV : 0 < V) (hCc : 0 < Cc) (hee : 0 < ee)
    (eUdim : Udim = k * (g - g * s) ^ 2 / 2 - ee * A * V ^ 2 / (2 * g * s) - Cc / (3 * (g * s) ^ 3)) :
    Udim / (k * g ^ 2) = (1 - s) ^ 2 / 2 - ee * A * V ^ 2 / (2 * k * g ^ 3) / s - Cc / (k * g ^ 5) / (3 * s ^ 3) := by
  subst eUdim
  field_simp

/-- If κ has the value s⁴(3s − 2)/2, for which the equilibrium w is stationary at the scaled gap s, then w there equals s²(4 − 5s)/2. -/
theorem equilibrium_scaled_squared_voltage_at_stationary_point (s : ℝ) (hs : 0 < s) :
    s ^ 2 * (1 - s) - s ^ 4 * (3 * s - 2) / 2 / s ^ 2 = s ^ 2 * (4 - 5 * s) / 2 := by
  field_simp
  ring

end ElectrostaticAndCasimirEnergyOfA
